import Mathlib

/-!
# Strain of a coherent wurtzite film: shear coefficients and the polar and nonpolar planes

A wurtzite film lies coherently on a rigid, equally oriented wurtzite substrate. Its surface is traction-free; elasticity is linear, without piezoelectricity. Axis 3 is the c axis; the film normal is (n₁, 0, n₃). k11, k12, k13, k33, k44 are the film's Voigt stiffnesses, assumed positive. xa = (a_s−a_f)/a_f and xc = (c_s−c_f)/c_f are the lattice mismatch strains (s: substrate, f: relaxed film). The strain diag(xa, xa, xc) produces the stress diag(pS, pS, qS). Relaxation adds the displacement z·b at height z, so ε₁₁ = xa + b₁n₁ and ε₃₃ = xc + b₃n₃. Zero traction gives a 2×2 system for b₁, b₃ with determinant D (nonzero by hne); its Cramer's-rule solution is taken as given. AS and BS are the coefficients in the tensor shear strain ε₁₃ = −n₁n₃(AS·n₃² + BS·n₁²)/(2D).
-/

open Real

namespace StrainOfACoherentWurtziteFilm

/-- On the polar plane (n₁ = 0, n₃ = 1), the expression xc + b₃n₃ for the strain ε₃₃ along the c axis reduces to −2·k13·xa/k33. -/
theorem c_axis_strain_on_polar_plane (k11 k12 k13 k33 k44 xa xc : ℝ) (hk11 : 0 < k11) (hk12 : 0 < k12) (hk13 : 0 < k13)
    (hk33 : 0 < k33) (hk44 : 0 < k44)
    (hne : k11 * k44 * 0 ^ 4 + (k11 * k33 - k13 ^ 2 - 2 * k13 * k44) * 0 ^ 2 * 1 ^ 2 + k33 * k44 * 1 ^ 4 ≠ 0) :
    xc + (-1) * ((k11 * 0 ^ 2 + k44 * 1 ^ 2) * (2 * k13 * xa + k33 * xc) - (k13 + k44) * 0 ^ 2 * ((k11 + k12) * xa + k13 * xc)) / (k11 * k44 * 0 ^ 4 + (k11 * k33 - k13 ^ 2 - 2 * k13 * k44) * 0 ^ 2 * 1 ^ 2 + k33 * k44 * 1 ^ 4) * 1 = (-2) * k13 * xa / k33 := by
  field_simp
  ring

/-- On a nonpolar plane (n₁ = 1, n₃ = 0), the expression xa + b₁n₁ for the strain ε₁₁ along the film normal reduces to −(k12·xa + k13·xc)/k11. -/
theorem normal_strain_on_nonpolar_plane (k11 k12 k13 k33 k44 xa xc : ℝ) (hk11 : 0 < k11) (hk12 : 0 < k12) (hk13 : 0 < k13)
    (hk33 : 0 < k33) (hk44 : 0 < k44)
    (hne : k11 * k44 * 1 ^ 4 + (k11 * k33 - k13 ^ 2 - 2 * k13 * k44) * 1 ^ 2 * 0 ^ 2 + k33 * k44 * 0 ^ 4 ≠ 0) :
    xa + (-1) * ((k44 * 1 ^ 2 + k33 * 0 ^ 2) * ((k11 + k12) * xa + k13 * xc) - (k13 + k44) * 0 ^ 2 * (2 * k13 * xa + k33 * xc)) / (k11 * k44 * 1 ^ 4 + (k11 * k33 - k13 ^ 2 - 2 * k13 * k44) * 1 ^ 2 * 0 ^ 2 + k33 * k44 * 0 ^ 4) * 1 = (-(k12 * xa + k13 * xc)) / k11 := by
  field_simp
  ring

end StrainOfACoherentWurtziteFilm
